import Mathlib

/-!
# Dopant-vacancy pairing and vacancy-mediated self-diffusion on the diamond lattice

A diamond-lattice crystal holds equilibrium vacancies and dilute dopants. The variable b is 1/(k_B T); energies and prefactors are temperature independent. The vacant fraction of sites is cs·exp(−b·e1), where e1 is the vacancy formation energy and cs = exp(S_f/k_B), with formation entropy S_f.

At most one of a dopant's four neighbour sites is vacant. Relative to the unpaired dopant, a vacancy on one chosen neighbour site has statistical weight y, the vacant fraction times exp(b·E_b), with pair binding energy E_b. The weights sum to 1 + 4y, and the paired fraction is 4y/(1 + 4y).

Vacancies diffuse with diffusivity d4·exp(−b·e4), where d4 is the prefactor and e4 the vacancy migration energy. The self-diffusivity is taken as the product of the constant correlation factor f0, the vacant fraction and the vacancy diffusivity. The activation energy of a diffusivity D is −d(ln D)/db.
-/

open Real

namespace DopantVacancyPairingAndVacancyMediated

/-- For y > 0, y times the derivative of ln(1 + 4y) with respect to y equals 4y/(1 + 4y), the fraction of dopants paired with a vacancy. -/
theorem log_derivative_of_weight_sum_eq_paired_fraction (y : ℝ) (hy : 0 < y) :
    y * deriv (fun y ↦ log (1 + 4 * y)) y = 4 * y / (1 + 4 * y) := by
  have hder : HasDerivAt (fun y ↦ log (1 + 4 * y)) _ y :=
    (((hasDerivAt_id' _).const_mul 4).const_add 1).log (by positivity)
  rw [hder.deriv]
  ring

/-- For positive b and positive parameters, the self-diffusivity D = f0·cs·exp(−b·e1)·d4·exp(−b·e4) has the activation energy −d(ln D)/db = e1 + e4, the sum of the vacancy formation and migration energies. -/
theorem self_diffusion_activation_energy_eq_formation_plus_migration (b e1 e4 d4 f0 cs : ℝ) (hb : 0 < b) (he1 : 0 < e1) (he4 : 0 < e4) (hd4 : 0 < d4)
    (hf0 : 0 < f0) (hcs : 0 < cs) :
    -deriv (fun b ↦ log (f0 * cs * exp ((-b) * e1) * d4 * exp ((-b) * e4))) b = e1 + e4 := by
  have hder : HasDerivAt (fun b ↦ log (f0 * cs * exp ((-b) * e1) * d4 * exp ((-b) * e4))) _ b :=
    (((((hasDerivAt_id' _).fun_neg.mul_const e1).exp.const_mul (f0 * cs)).mul_const d4).fun_mul ((hasDerivAt_id' _).fun_neg.mul_const e4).exp).log (by positivity)
  rw [hder.deriv]
  field_simp
  ring

end DopantVacancyPairingAndVacancyMediated
